import Mathlib

/-!
# The fourth moment of momentum in a hydrogenic state: algebra and calculus steps

A nonrelativistic electron is bound to a fixed point nucleus of charge zz (Z), with energy E = −Z²/(2n²) = −κ²/2 in atomic units. The principal and angular momentum quantum numbers, nn (n) and ell (l), are treated as real. In the energy derivative, kk is the radial quantum number ν = n−l−1; elsewhere kk is κ.

Taken as given are ⟨p⁴⟩ = 4E² + 8EZ⟨1/r⟩ + 4Z²⟨1/r²⟩ and the Hellmann–Feynman averages ⟨1/r⟩ = Z/n² and ⟨1/r²⟩ = Z²/[n³(l+½)].

Fock's projection maps a momentum 𝐩 of magnitude p to (2κ𝐩/D, cos χ) on the unit sphere in four dimensions, where D = p²+κ² and cos χ = (κ²−p²)/D. Two momenta (pa, pb, pc) and (qa, qb, qc) have D values Dp and Dq. Both x and xt denote cos χ. In the surface-element theorem t is p; in the last theorem it is p/κ.
-/

open Real

namespace TheFourthMomentOfMomentumIn

/-- For positive Z, l and ν, the derivative of the energy −Z²/(2(ν + l + 1)²) with respect to l at fixed ν is Z²/(ν + l + 1)³, that is, Z²/n³. -/
theorem energy_derivative_in_angular_momentum (zz ell kk : ℝ) (hzz : 0 < zz) (hell : 0 < ell) (hkk : 0 < kk) :
    deriv (fun ell ↦ (-zz ^ 2) / (2 * (kk + ell + 1) ^ 2)) ell = zz ^ 2 / (kk + ell + 1) ^ 3 := by
  have hder : HasDerivAt (fun ell ↦ (-zz ^ 2) / (2 * (kk + ell + 1) ^ 2)) _ ell :=
    (hasDerivAt_const _ (-zz ^ 2)).fun_div (((((hasDerivAt_id' _).const_add kk).add_const 1).fun_pow 2).const_mul 2) (by positivity)
  rw [hder.deriv]
  field_simp
  ring

/-- For positive Z, n and l, inserting E = −Z²/(2n²), ⟨1/r⟩ = Z/n² and ⟨1/r²⟩ = Z²/[n³(l + ½)] into 4E² + 8EZ⟨1/r⟩ + 4Z²⟨1/r²⟩ gives (Z⁴/n⁴)[8n/(2l + 1) − 3]. -/
theorem fourth_moment_from_radial_averages (zz ell nn : ℝ) (hzz : 0 < zz) (hell : 0 < ell) (hnn : 0 < nn) :
    4 * (zz ^ 2 / (2 * nn ^ 2)) ^ 2 + 8 * ((-zz ^ 2) / (2 * nn ^ 2)) * zz * zz / nn ^ 2 + 4 * zz ^ 2 * zz ^ 2 / (nn ^ 3 * (ell + 1 / 2)) = zz ^ 4 / nn ^ 4 * (8 * nn / (2 * ell + 1) - 3) := by
  field_simp
  ring

/-- The squared Euclidean distance between the images of two momenta 𝐩 and 𝐪 under Fock's projection is 4κ²|𝐩 − 𝐪|²/(Dp·Dq). -/
theorem squared_distance_between_fock_images (kk pa pb pc qa qb qc Dp Dq : ℝ) (hkk : 0 < kk) (hne : Dp ≠ 0) (hne1 : Dq ≠ 0)
    (hne2 : Dp * Dq ≠ 0) (eDp : Dp = pa ^ 2 + pb ^ 2 + pc ^ 2 + kk ^ 2)
    (eDq : Dq = qa ^ 2 + qb ^ 2 + qc ^ 2 + kk ^ 2) :
    (2 * kk * pa / Dp - 2 * kk * qa / Dq) ^ 2 + (2 * kk * pb / Dp - 2 * kk * qb / Dq) ^ 2 + (2 * kk * pc / Dp - 2 * kk * qc / Dq) ^ 2 + ((2 * kk ^ 2 - Dp) / Dp - (2 * kk ^ 2 - Dq) / Dq) ^ 2 = 4 * kk ^ 2 * ((pa - qa) ^ 2 + (pb - qb) ^ 2 + (pc - qc) ^ 2) / (Dp * Dq) := by
  subst eDq eDp
  field_simp
  ring

/-- For positive p and κ, with polar angle χ = 2 arctan(p/κ) and sin χ written as 2κp/(p² + κ²), the radial factor (dχ/dp) sin²χ of the sphere's surface element equals (2κ/(p² + κ²))³ p². -/
theorem radial_factor_of_fock_surface_element (t kk : ℝ) (ht : 0 < t) (hkk : 0 < kk) :
    deriv (fun t ↦ 2 * arctan (t / kk)) t * (2 * kk * t / (t ^ 2 + kk ^ 2)) ^ 2 = (2 * kk / (t ^ 2 + kk ^ 2)) ^ 3 * t ^ 2 := by
  have hder : HasDerivAt (fun t ↦ 2 * arctan (t / kk)) _ t :=
    ((hasDerivAt_id' _).div_const kk).arctan.const_mul 2
  rw [hder.deriv]
  field_simp
  ring

/-- For x > 0 and x ≠ 1, the even part of (1 − x)²/(1 + x), a factor in the integrand of ⟨p⁴⟩ on the sphere, equals 4/(1 − x²) − 3. -/
theorem even_part_of_fourth_moment_factor (x : ℝ) (hx : 0 < x) (hne : 1 - x ≠ 0) (hne1 : 1 - x ^ 2 ≠ 0) :
    ((1 - x) ^ 2 / (1 + x) + (1 + x) ^ 2 / (1 - x)) / 2 = 4 / (1 - x ^ 2) - 3 := by
  field_simp
  ring

/-- For scaled momentum t = p/κ > 0 and xt = cos χ = (1 − t²)/(1 + t²), the quantity 1 − xt² equals (2t/(1 + t²))². -/
theorem sin_squared_polar_angle_in_scaled_momentum (t xt : ℝ) (ht : 0 < t) (ext : xt = (1 - t ^ 2) / (1 + t ^ 2)) :
    1 - xt ^ 2 = (2 * t / (1 + t ^ 2)) ^ 2 := by
  subst ext
  field_simp
  ring

end TheFourthMomentOfMomentumIn
